import Mathlib

/-!
# Saturation front in a charcoal cryopanel: entrance and diffusion resistances in series

Hydrogen at constant pressure enters an initially empty, planar charcoal layer. Sorption is instantaneous and irreversible: sites are full up to a front at depth xx, where the quasi-steady pore gas density vanishes. For pore-mouth density n₀, the net entrance flux uu·(nn − n₀) equals the diffusion flux Dd·n₀/xx, which fills sites at the front.

Dd is the pore diffusivity, qq the capacity (molecules per layer volume), tt the time. uu = ηv̄/4, with η the entrance transmission probability and v̄ the cold gas's mean speed. nn is the mouth density at which inflow and backflow balance. J0S = uu·nn is the maximum entrance flux; lS = Dd/uu is the depth where entrance and diffusion resistances are equal. xWS is the front depth under the incorrect assumption n₀ = nn, and tcS = Dd·nn·qq/(2·J0S²) the time when that assumption's flux falls to J0S.
-/

open Real

namespace SaturationFrontInACharcoalCryopanel

/-- For positive times, the square-root depth xWS = √(2·Dd·nn·tt/qq) satisfies qq·d(xWS)/d(tt) = Dd·nn/xWS, the front equation with the mouth density held at nn. -/
theorem sqrt_law_solves_front_equation_at_fixed_mouth_density (Dd nn qq tt xWS : ℝ) (hDd : 0 < Dd) (hnn : 0 < nn) (hqq : 0 < qq) (htt : 0 < tt)
    (exWS : xWS = √(2 * Dd * nn * tt / qq)) :
    qq * deriv (fun tt ↦ √(2 * Dd * nn * tt / qq)) tt = Dd * nn / xWS := by
  subst exWS
  have hder : HasDerivAt (fun tt ↦ √(2 * Dd * nn * tt / qq)) _ tt :=
    (((hasDerivAt_id' _).const_mul (2 * Dd * nn)).div_const qq).sqrt (by positivity)
  rw [hder.deriv]
  field_simp

/-- At the mouth density nn·xx/(xx + lS), the net flux through the entrance equals the diffusion flux through the full zone of depth xx. -/
theorem mouth_density_balances_entrance_and_diffusion_fluxes (Dd nn uu xx lS : ℝ) (hDd : 0 < Dd) (hnn : 0 < nn) (huu : 0 < uu) (hxx : 0 < xx)
    (elS : lS = Dd / uu) :
    uu * (nn - nn * xx / (xx + lS)) = Dd * (nn * xx / (xx + lS)) / xx := by
  subst elS
  field_simp
  ring

/-- At the mouth density nn·xx/(xx + lS), the net flux through the entrance equals J0S/(1 + xx/lS). -/
theorem entrance_flux_in_terms_of_front_depth (Dd nn uu xx J0S lS : ℝ) (hDd : 0 < Dd) (hnn : 0 < nn) (huu : 0 < uu) (hxx : 0 < xx)
    (eJ0S : J0S = uu * nn) (elS : lS = Dd / uu) :
    uu * (nn - nn * xx / (xx + lS)) = J0S / (1 + xx / lS) := by
  subst elS eJ0S
  field_simp
  ring

/-- The balance density nn divided by the sum of the entrance resistance 1/uu and the diffusion resistance xx/Dd equals the flux J0S/(1 + xx/lS). -/
theorem flux_through_series_resistances (Dd nn uu xx J0S lS : ℝ) (hDd : 0 < Dd) (hnn : 0 < nn) (huu : 0 < uu) (hxx : 0 < xx)
    (eJ0S : J0S = uu * nn) (elS : lS = Dd / uu) :
    nn / (1 / uu + xx / Dd) = J0S / (1 + xx / lS) := by
  subst elS eJ0S
  field_simp

/-- The time tcS = Dd·nn·qq/(2·J0S²) equals qq·lS/(2·J0S). -/
theorem crossover_time_in_terms_of_equal_resistance_depth (Dd nn qq uu J0S lS tcS : ℝ) (hDd : 0 < Dd) (hnn : 0 < nn) (hqq : 0 < qq) (huu : 0 < uu)
    (eJ0S : J0S = uu * nn) (elS : lS = Dd / uu) (etcS : tcS = Dd * nn * qq / (2 * J0S ^ 2)) :
    tcS = qq * lS / (2 * J0S) := by
  subst etcS elS eJ0S
  field_simp

/-- The expression qq·xx/J0S + qq·xx²/(2·Dd·nn) for the time the front takes to reach depth xx, divided by tcS, equals 2·xx/lS + (xx/lS)². -/
theorem front_arrival_time_in_scaled_form (Dd nn qq uu xx J0S lS tcS : ℝ) (hDd : 0 < Dd) (hnn : 0 < nn) (hqq : 0 < qq)
    (huu : 0 < uu) (hxx : 0 < xx) (eJ0S : J0S = uu * nn) (elS : lS = Dd / uu)
    (etcS : tcS = Dd * nn * qq / (2 * J0S ^ 2)) :
    (qq * xx / J0S + qq * xx ^ 2 / (2 * Dd * nn)) / tcS = 2 * xx / lS + (xx / lS) ^ 2 := by
  subst etcS elS eJ0S
  field_simp

end SaturationFrontInACharcoalCryopanel
